import Mathlib

/-!
# Thermoelectric figure of merit from transport moments

Electrons in a homogeneous cubic crystal carry charge and heat in weak fields and gradients, following the Boltzmann equation with a relaxation time. The lattice conducts heat in parallel.

In the Fermi function, en is the electron energy, m the chemical potential and th the thermal energy k_B·T. In the thermal conductivity, th is instead the temperature T itself, and kq is k_B/e, with e > 0 the elementary charge. There i0, i1 and i2 are the integrals over energy E of Σ(E)·(−∂f₀/∂E)·xⁿ for n = 0, 1, 2, where Σ is the transport distribution, f₀ the Fermi function and x = (E − μ)/(k_B·T), with μ the chemical potential.

In the figure of merit s/(1 − s + Lr), s is i1²/(i0·i2), and Lr is the lattice thermal conductivity divided by κ₀ = kq²·T·i2, the electronic thermal conductivity at zero electrochemical potential gradient.
-/

open Real

namespace ThermoelectricFigureOfMeritFromTransport

/-- The derivative of the Fermi function with respect to the thermal energy k_B·T equals minus its derivative with respect to the electron energy, times (en − m)/th. -/
theorem fermi_deriv_thermal_energy_eq_neg_deriv_energy_mul (en m th : ℝ) (hen : 0 < en) (hm : 0 < m) (hth : 0 < th) :
    deriv (fun th ↦ 1 / (exp ((en - m) / th) + 1)) th = (-deriv (fun en ↦ 1 / (exp ((en - m) / th) + 1)) en) * (en - m) / th := by
  have hder1 : HasDerivAt (fun th ↦ 1 / (exp ((en - m) / th) + 1)) _ th :=
    (hasDerivAt_const _ 1).fun_div (((hasDerivAt_const _ (en - m)).fun_div (hasDerivAt_id' _) (by positivity)).exp.add_const 1) (by positivity)
  have hder2 : HasDerivAt (fun en ↦ 1 / (exp ((en - m) / th) + 1)) _ en :=
    (hasDerivAt_const _ 1).fun_div ((((hasDerivAt_id' _).sub_const m).div_const th).exp.add_const 1) (by positivity)
  rw [hder1.deriv, hder2.deriv]
  ring

/-- With the Seebeck coefficient −kq·i1/i0 inserted, the electronic thermal conductivity at zero electric current equals κ₀ times 1 − i1²/(i0·i2). -/
theorem zero_current_thermal_conductivity_eq (th kq i0 i1 i2 : ℝ) (hth : 0 < th) (hkq : 0 < kq) (hi0 : 0 < i0) (hi1 : 0 < i1)
    (hi2 : 0 < i2) :
    kq * th * i1 * ((-kq) * i1 / i0) + kq ^ 2 * th * i2 = kq ^ 2 * th * i2 * (1 - i1 ^ 2 / (i0 * i2)) := by
  field_simp
  ring

/-- At fixed Lr, the derivative of the figure of merit with respect to the moment ratio s is (1 + Lr)/(1 − s + Lr)². -/
theorem deriv_figure_of_merit_wrt_moment_ratio (s Lr : ℝ) (hs : 0 < s) (hLr : 0 < Lr) (hne : 1 - s + Lr ≠ 0)
    (hne1 : (1 - s + Lr) ^ 2 ≠ 0) :
    deriv (fun s ↦ s / (1 - s + Lr)) s = (1 + Lr) / (1 - s + Lr) ^ 2 := by
  have hder : HasDerivAt (fun s ↦ s / (1 - s + Lr)) _ s :=
    (hasDerivAt_id' _).fun_div (((hasDerivAt_id' _).const_sub 1).add_const Lr) hne
  rw [hder.deriv]
  ring

/-- The ratio of κ₀ to the lattice thermal conductivity, 1/Lr, exceeds the figure of merit by the difference (1 − s)(1 + Lr)/(Lr·(1 − s + Lr)), which is zero at s = 1. -/
theorem inv_conductivity_ratio_sub_figure_of_merit (s Lr : ℝ) (hs : 0 < s) (hLr : 0 < Lr) (hne : 1 - s + Lr ≠ 0)
    (hne1 : Lr * (1 - s + Lr) ≠ 0) :
    1 / Lr - s / (1 - s + Lr) = (1 - s) * (1 + Lr) / (Lr * (1 - s + Lr)) := by
  field_simp
  ring

end ThermoelectricFigureOfMeritFromTransport
